import Mathlib

/-!
# Bond energy–bond order barrier of OH + H₂ → H₂O + H: two steps in the comparison with Marcus's relation

In the bond energy–bond order model of OH + H₂ → H₂O + H, the forming bond has order n and the breaking bond 1 − n. Their binding energies add. With well depths D₁ (breaking), D₂ (forming) and common exponent 1 + ε > 1, the profile is E(n) = D₁ − D₁(1 − n)^(1+ε) − D₂n^(1+ε). Its maximum E* satisfies E* − ΔE/2 = G[cosh(εy) − exp(−ε ln(2 cosh y))], where ΔE = D₁ − D₂, G = √(D₁D₂) and y = ln(D₁/D₂)/(2ε). The variable t stands for ε, varied at fixed y; log is the natural logarithm.

Marcus's relation gives the maximum of the reduced profile nΔE − a[n ln n + (1 − n) ln(1 − n)], with a = ε(D₁ + D₂)/2. At that maximum's position n, the omitted terms equal, to leading order, −aε/2 times the second theorem's left side.
-/

open Real

namespace BondEnergyBondOrderBarrierOf

/-- At fixed y, the expression cosh(ty) − exp(−t ln(2 cosh y)) for (E* − ΔE/2)/G has the derivative ln(2 cosh y) with respect to t = ε at t = 0. -/
theorem first_order_coefficient_of_barrier_minus_half_reaction_energy (y : ℝ) :
    deriv (fun t ↦ cosh (t * y) - exp ((-t) * log (2 * cosh y))) 0 = log (2 * cosh y) := by
  have hder : HasDerivAt (fun t ↦ cosh (t * y) - exp ((-t) * log (2 * cosh y))) _ 0 :=
    ((hasDerivAt_id' _).mul_const y).cosh.fun_sub ((hasDerivAt_id' _).fun_neg.mul_const (log (2 * cosh y))).exp
  rw [hder.deriv]
  norm_num

/-- For a positive bond order n, with u = ln n and v = ln(1 − n), the combination (u − v)[(1 − n)v − nu] + (1 − n)v² + nu² from the omitted terms equals the product uv. -/
theorem omitted_terms_combine_to_product_of_log_bond_orders (n : ℝ) (hn : 0 < n) :
    (log n - log (1 - n)) * ((1 - n) * log (1 - n) - n * log n) + (1 - n) * (log (1 - n)) ^ 2 + n * (log n) ^ 2 = log n * log (1 - n) := by
  ring

end BondEnergyBondOrderBarrierOf
